import Mathlib

/-!
# Ion-sphere model of a one-component plasma: potential well and error of the coupling parameter

In the ion-sphere model (Gaussian units), a classical point ion of charge q sits in a fixed, uniform background sphere of radius a and charge −q, at distance r ≤ a from its centre. The background has potential φ = −3q/(2a) + qr²/(2a³) and self-energy 3q²/(5a).

Given ion mass M and temperature T, the mean potential energy per ion fixes E = q²/a, and the ion's vibration frequency f fixes κ = q²/a³ = M(2πf)². These determine a, the charge number Z = q/e and the coupling parameter Γ = q²/(akT).

Let p1 and p2 be the relative standard deviations of E and f, with independent errors. To first order, Z and a have relative variances 9·p1²/16 + p2²/4 and p1²/4 + p2², and relative covariance 3·p1²/8 + p2²/2. The theorems take these expressions as given and verify the algebra combining them.
-/

open Real

namespace IonSphereModelOfAOne

/-- The ion's energy qφ in the background potential plus the background's self-energy 3q²/(5a) equals the constant −(9/10)q²/a plus the harmonic term κr²/2, with κ = q²/a³. -/
theorem ion_sphere_energy_eq_constant_plus_harmonic_term (r a q : ℝ) (hr : 0 < r) (ha : 0 < a) (hq : 0 < q) :
    q * ((-3) * q / (2 * a) + q * r ^ 2 / (2 * a ^ 3)) + 3 * q ^ 2 / (5 * a) = (-(9 / 10)) * q ^ 2 / a + q ^ 2 / a ^ 3 * r ^ 2 / 2 := by
  ring

/-- The first-order relative variance of Γ ∝ Z²/a, formed as four times the relative variance of Z plus that of a minus four times their relative covariance, equals p1², the relative variance of E. The frequency error p2 cancels. -/
theorem coupling_relative_variance_eq_energy_relative_variance (p1 p2 : ℝ) (hp1 : 0 < p1) (hp2 : 0 < p2) :
    4 * (9 * p1 ^ 2 / 16 + p2 ^ 2 / 4) + (p1 ^ 2 / 4 + p2 ^ 2) - 4 * (3 * p1 ^ 2 / 8 + p2 ^ 2 / 2) = p1 ^ 2 := by
  ring

end IonSphereModelOfAOne
